import Mathlib

/-!
# Radiative loss and buoyant rise of a lean hydrogen flame ball

A lean hydrogen flame ball is a thin spherical burning sheet of radius a; r is distance from its centre. The interior radiates power q per volume; k is the thermal conductivity. Burning is proportional to exp(−E/(2R_g·T_f)), with activation energy E, gas constant R_g and sheet temperature T_f. In this exponent, b = E/R_g, t is the loss-free sheet temperature, and w scales the loss.

In the density gradient (ideal gas at rest, uniform pressure), t is ambient temperature and v the sheet's excess over it. In the Stokes balance, d is the ball's density deficit, m viscosity, v gravitational acceleration.

For a slowly rising ball with large activation energy, the radius law is taken as ln x = Bx² + bx³. Here x is a divided by the radius without loss or gravity, B is proportional to q, and b measures cooling by drift.
-/

open Real

namespace RadiativeLossAndBuoyantRiseOf

/-- For the interior temperature profile −q(a² − r²)/(6k), measured from the sheet temperature, the heat flux conducted inward at the sheet, k times the radial derivative at r = a, equals qa/3. -/
theorem inward_heat_flux_at_sheet (a q k : ℝ) (ha : 0 < a) (hq : 0 < q) (hk : 0 < k) :
    k * deriv (fun r ↦ (-q) * (a ^ 2 - r ^ 2) / (6 * k)) a = q * a / 3 := by
  have hder : HasDerivAt (fun r ↦ (-q) * (a ^ 2 - r ^ 2) / (6 * k)) _ a :=
    ((((hasDerivAt_id' _).fun_pow 2).const_sub (a ^ 2)).const_mul (-q)).div_const (6 * k)
  rw [hder.deriv]
  field_simp
  ring

/-- With the sheet cooled by radiation to T_f = t − wqa²/(3k), the derivative of b/(2T_f) with respect to w at w = 0 equals bqa²/(6kt²). -/
theorem burning_exponent_first_order_in_radiative_loss (a q k b t : ℝ) (ha : 0 < a) (hq : 0 < q) (hk : 0 < k) (hb : 0 < b) (ht : 0 < t)
    (hne : 2 * (t - 0 * q * a ^ 2 / (3 * k)) ≠ 0) :
    deriv (fun w ↦ b / (2 * (t - w * q * a ^ 2 / (3 * k)))) 0 = b * q * a ^ 2 / (6 * k * t ^ 2) := by
  have hder : HasDerivAt (fun w ↦ b / (2 * (t - w * q * a ^ 2 / (3 * k)))) _ 0 :=
    (hasDerivAt_const _ b).fun_div ((((((hasDerivAt_id' _).mul_const q).mul_const (a ^ 2)).div_const (3 * k)).const_sub t).const_mul 2) (by positivity)
  rw [hder.deriv]
  ring

/-- For the exterior temperature t + va/r, the density relative to its ambient value, t/(t + va/r), has the radial derivative tv/((t + v)²a) at the sheet r = a. -/
theorem relative_density_gradient_outside_sheet (a t v : ℝ) (ha : 0 < a) (ht : 0 < t) (hv : 0 < v) :
    deriv (fun r ↦ t / (t + v * a / r)) a = t * v / ((t + v) ^ 2 * a) := by
  have hder : HasDerivAt (fun r ↦ t / (t + v * a / r)) _ a :=
    (hasDerivAt_const _ t).fun_div (((hasDerivAt_const _ (v * a)).fun_div (hasDerivAt_id' _) (by positivity)).const_add t) (by positivity)
  rw [hder.deriv]
  field_simp
  ring

/-- At the rise speed U = 2dva²/(9m), the Stokes drag 6πmaU equals the buoyancy force 4πa³dv/3 on the ball. -/
theorem stokes_drag_equals_buoyancy_at_rise_speed (a d m v : ℝ) (ha : 0 < a) (hd : 0 < d) (hm : 0 < m) (hv : 0 < v) :
    6 * π * m * a * (2 * d * v * a ^ 2 / (9 * m)) = 4 * π * a ^ 3 * d * v / 3 := by
  field_simp
  ring

/-- For positive x and b, the loss parameter B = ln x/x² − bx given by the radius law has the derivative (1 − 2 ln x − bx³)/x³ with respect to the scaled radius x. -/
theorem derivative_of_loss_parameter_with_respect_to_radius (x b : ℝ) (hx : 0 < x) (hb : 0 < b) :
    deriv (fun x ↦ log x / x ^ 2 - b * x) x = (1 - 2 * log x - b * x ^ 3) / x ^ 3 := by
  have hder : HasDerivAt (fun x ↦ log x / x ^ 2 - b * x) _ x :=
    (((hasDerivAt_id' _).log (by positivity)).fun_div ((hasDerivAt_id' _).fun_pow 2) (by positivity)).fun_sub ((hasDerivAt_id' _).const_mul b)
  rw [hder.deriv]
  field_simp
  ring

end RadiativeLossAndBuoyantRiseOf
